import Mathlib

/-!
# Ion speed, sheath densities and heat flux at a floating wafer

A plasma of cold, singly charged ions (mass M) and Maxwellian electrons (mass m, temperature T in energy units) faces a floating wafer. In the quasi-neutral presheath, without ionisation and with a constant ion–gas friction frequency ν, the ion speed y obeys (a²/y² − 1)·dy/dx = ν, where a = √(T/M) and x points towards the wafer.

In the collisionless sheath, z is the potential drop from the sheath edge times e/T, and b is the squared ratio of the ion speed at the edge to a. Relative to the edge density, the ion density is 1/√(1 + 2z/b) and the electron density exp(−z).

Each ion–electron pair brings the heat kT + Q, with k = ½ ln(M/(2πm)) + 5/2 and Q the energy released when an ion and an electron at rest form a molecule at rest. At fixed edge density, the heat flux is proportional to √T·(kT + Q).
-/

open Real

namespace IonSpeedSheathDensitiesAndHeat

/-- The derivative of −a²/y − y with respect to the ion speed y is a²/y² − 1, the factor of dy/dx in the presheath equation. -/
theorem deriv_presheath_speed_function (y a : ℝ) (hy : 0 < y) (ha : 0 < a) :
    deriv (fun y ↦ (-a ^ 2) / y - y) y = a ^ 2 / y ^ 2 - 1 := by
  have hder : HasDerivAt (fun y ↦ (-a ^ 2) / y - y) _ y :=
    ((hasDerivAt_const _ (-a ^ 2)).fun_div (hasDerivAt_id' _) (by positivity)).fun_sub (hasDerivAt_id' _)
  rw [hder.deriv]
  ring

/-- At the sheath edge, the derivative with respect to z of the ion density minus the electron density, both relative to the edge density, is 1 − 1/b. -/
theorem deriv_density_difference_at_sheath_edge (b : ℝ) (hb : 0 < b) (hne : √(1 + 2 * 0 / b) ≠ 0) :
    deriv (fun z ↦ 1 / √(1 + 2 * z / b) - exp (-z)) 0 = 1 - 1 / b := by
  have hder : HasDerivAt (fun z ↦ 1 / √(1 + 2 * z / b) - exp (-z)) _ 0 :=
    ((hasDerivAt_const _ 1).fun_div (((((hasDerivAt_id' _).const_mul 2).div_const b).const_add 1).sqrt (by positivity)) (by positivity)).fun_sub (hasDerivAt_id' _).fun_neg.exp
  rw [hder.deriv]
  simp
  ring

/-- At fixed edge density, the logarithmic derivative of the heat flux with respect to the logarithm of the electron temperature is 1/2 + kT/(kT + Q). -/
theorem heat_flux_log_sensitivity_to_electron_temperature (T k Q : ℝ) (hT : 0 < T) (hk : 0 < k) (hQ : 0 < Q) :
    T * deriv (fun T ↦ log (√T * (k * T + Q))) T = 1 / 2 + k * T / (k * T + Q) := by
  have hder : HasDerivAt (fun T ↦ log (√T * (k * T + Q))) _ T :=
    (((hasDerivAt_id' _).sqrt (by positivity)).fun_mul (((hasDerivAt_id' _).const_mul k).add_const Q)).log (by positivity)
  rw [hder.deriv]
  field_simp
  rw [Real.sq_sqrt (by positivity)]
  ring

end IonSpeedSheathDensitiesAndHeat
